import Mathlib

/-!
# Junction potential of a salt bridge with unequal ion mobilities

A bridge of a 1:1 salt meets an electrolyte bath. Premises: ideal, fully dissociated solutions, uniform temperature, constant mobilities, the Nernst–Einstein relation, no convection, zero current and, for the integrated potential (bridge minus bath), linear mixing.

Ion 1 is a monovalent cation, ions 2 and 3 are monovalent anions; aᵢ is the mobility (a positive magnitude), nᵢ the concentration, gᵢ = dnᵢ/dx with position x, v = RT/F, and f = dφ/dx the potential gradient.

With u₊, u₋ the mobilities and c the concentration of the bridge salt, B = (u₊ + u₋)c. For the bath, L = Σ|zᵢ|uᵢcᵢ and S = Σ sgn(zᵢ)uᵢcᵢ. Then d = (u₊ − u₋)/(u₊ + u₋), s = S/B and y = B; q is L where y appears and L/B otherwise. Both s and d are taken positive.
-/

open Real

namespace JunctionPotentialOfASaltBridge

/-- With the potential gradient f given by the mobilities, concentrations and concentration gradients of one monovalent cation and two monovalent anions, the charge-weighted sum of the ion fluxes is zero. -/
theorem zero_current_of_junction_potential_gradient (a1 a2 a3 n1 n2 n3 g1 g2 g3 v f : ℝ) (ha1 : 0 < a1) (ha2 : 0 < a2) (ha3 : 0 < a3)
    (hn1 : 0 < n1) (hn2 : 0 < n2) (hn3 : 0 < n3) (hg1 : 0 < g1) (hg2 : 0 < g2) (hg3 : 0 < g3)
    (hv : 0 < v)
    (ef : f = (-v) * (a1 * g1 - a2 * g2 - a3 * g3) / (a1 * n1 + a2 * n2 + a3 * n3)) :
    (-a1) * (v * g1 + n1 * f) + a2 * (v * g2 - n2 * f) + a3 * (v * g3 - n3 * f) = 0 := by
  subst ef
  field_simp
  ring

/-- The derivative of the Henderson potential, in units of RT/F, with respect to the relative mobility difference d of the bridge ions is −ln(1/q)/(1 − q), at fixed s and q = L/B. -/
theorem deriv_henderson_potential_wrt_mobility_asymmetry (s d q : ℝ) (hs : 0 < s) (hd : 0 < d) (hq : 0 < q) (hne : 1 - q ≠ 0) :
    deriv (fun d ↦ (s - d) * log (1 / q) / (1 - q)) d = (-log (1 / q)) / (1 - q) := by
  have hder : HasDerivAt (fun d ↦ (s - d) * log (1 / q) / (1 - q)) _ d :=
    (((hasDerivAt_id' _).const_sub s).mul_const (log (1 / q))).div_const (1 - q)
  rw [hder.deriv]
  ring

/-- The estimate for B ≫ L of the equal-mobility potential, divided by S·RT/F, is ln(y/q)/y with y = B and q = L. Its derivative with respect to y at fixed q is (1 − ln(y/q))/y². -/
theorem deriv_equal_mobility_estimate_wrt_bridge_term (y q : ℝ) (hy : 0 < y) (hq : 0 < q) :
    deriv (fun y ↦ log (y / q) / y) y = (1 - log (y / q)) / y ^ 2 := by
  have hder : HasDerivAt (fun y ↦ log (y / q) / y) _ y :=
    (((hasDerivAt_id' _).div_const q).log (by positivity)).fun_div (hasDerivAt_id' _) (by positivity)
  rw [hder.deriv]
  field_simp

/-- The leading-order correction for unequal mobilities for B ≫ L, in units of RT/F, is −d·ln(y/q) with y = B and q = L. Its derivative with respect to ln y at fixed d and q is −d. -/
theorem log_slope_of_unequal_mobility_correction (y d q : ℝ) (hy : 0 < y) (hd : 0 < d) (hq : 0 < q) :
    y * deriv (fun y ↦ (-d) * log (y / q)) y = -d := by
  have hder : HasDerivAt (fun y ↦ (-d) * log (y / q)) _ y :=
    (((hasDerivAt_id' _).div_const q).log (by positivity)).const_mul (-d)
  rw [hder.deriv]
  field_simp

end JunctionPotentialOfASaltBridge
